import Mathlib

/-!
# Diethylzinc breakthrough in a fluidised powder bed with bypass

Diethylzinc at inlet concentration c₀ flows at volumetric rate Q through a fluidised powder of area A, which consumes it irreversibly, up to q molecules per area. The powder is perfectly mixed, with filled site fraction θ. A flow fraction b<1 bypasses it; the rest crosses in plug flow without gas storage. The uptake rate per area is kqc(1−θ), with rate constant k and local concentration c. The feed reaches fresh powder at time t=τ.

In the theorems, Ds = kqA/((1−b)Q) is the dimensionless rate constant, vac = 1−θ the vacant site fraction, w the fraction of the powder area the stream has passed, and u = kc₀(t−τ) the reduced time. In this model the fraction surviving the crossing is y = 1/(1+(exp(Ds)−1)·exp(−u)). The breakthrough area, the time integral of one minus the outlet-to-inlet concentration ratio, is τ + ((1−b)/(kc₀))·∫₀^∞(1−y)du.
-/

open Real

namespace DiethylzincBreakthroughInAFluidisedPowder

/-- The relative concentration profile exp(−Ds·vac·w) satisfies the plug-flow balance: its derivative with respect to the passed area fraction w is −Ds·vac times the profile itself. -/
theorem exponential_profile_satisfies_plug_flow_balance (Ds w vac : ℝ) (hDs : 0 < Ds) (hw : 0 < w) (hvac : 0 < vac) :
    deriv (fun w ↦ exp ((-Ds) * vac * w)) w = (-Ds) * vac * exp ((-Ds) * vac * w) := by
  have hder : HasDerivAt (fun w ↦ exp ((-Ds) * vac * w)) _ w :=
    ((hasDerivAt_id' _).const_mul ((-Ds) * vac)).exp
  rw [hder.deriv]
  ring

/-- For reduced time u > 0, the surviving fraction y = 1/(1+(exp(Ds)−1)·exp(−u)) satisfies the logistic equation dy/du = y(1−y). -/
theorem surviving_fraction_satisfies_logistic_equation (u Ds : ℝ) (hu : 0 < u) (hDs : 0 < Ds) (hne : 1 + (exp Ds - 1) * exp (-u) ≠ 0) :
    deriv (fun u ↦ 1 / (1 + (exp Ds - 1) * exp (-u))) u = 1 / (1 + (exp Ds - 1) * exp (-u)) * (1 - 1 / (1 + (exp Ds - 1) * exp (-u))) := by
  have hder : HasDerivAt (fun u ↦ 1 / (1 + (exp Ds - 1) * exp (-u))) _ u :=
    (hasDerivAt_const _ 1).fun_div (((hasDerivAt_id' _).fun_neg.exp.const_mul (exp Ds - 1)).const_add 1) hne
  rw [hder.deriv]
  field_simp
  ring

/-- For u > 0, the derivative of −ln(1+(exp(Ds)−1)·exp(−u)) with respect to u is 1−y, the fraction of diethylzinc consumed from the stream that crosses the powder. -/
theorem antiderivative_of_consumed_fraction (u Ds : ℝ) (hu : 0 < u) (hDs : 0 < Ds) (hne : 1 + (exp Ds - 1) * exp (-u) ≠ 0) :
    deriv (fun u ↦ -log (1 + (exp Ds - 1) * exp (-u))) u = 1 - 1 / (1 + (exp Ds - 1) * exp (-u)) := by
  have hder : HasDerivAt (fun u ↦ -log (1 + (exp Ds - 1) * exp (-u))) _ u :=
    ((((hasDerivAt_id' _).fun_neg.exp.const_mul (exp Ds - 1)).const_add 1).log hne).fun_neg
  rw [hder.deriv]
  field_simp
  ring

/-- At u = 0, when the feed reaches the powder, the logarithm ln(1+(exp(Ds)−1)·exp(−u)) equals Ds. -/
theorem log_term_at_feed_arrival_eq_dimensionless_rate_constant (Ds : ℝ) (hDs : 0 < Ds) :
    log (1 + (exp Ds - 1) * exp (-0)) = Ds := by
  norm_num

end DiethylzincBreakthroughInAFluidisedPowder
